import Mathlib

/-!
# Avalanche multiplication and the parasitic bipolar transistor in an nMOSFET

In a silicon nMOSFET, source, p-type body and drain also act as emitter, base and collector of an npn transistor. The channel current J and the bipolar electron current b·p enter the high-field region at the drain. Here p is the base current and b the constant ratio of collector current before multiplication to base current. The multiplication factor m is the electron current leaving this region divided by that entering it. Each extra electron comes with a hole that goes to the body; thermal leakage is neglected. The conducting source junction clamps the body voltage, so the body resistance carries a fixed current K to the source. The generated holes supply p and K, which gives m − 1 = (p + K)/(J + b·p). All currents are positive magnitudes.
-/

open Real

namespace AvalancheMultiplicationAndTheParasiticBipolar

/-- With the common-base gain α = b/(1 + b) and the base-current loop gain b(m − 1), the difference 1 − αm equals (1 − b(m − 1))/(1 + b). -/
theorem one_sub_alpha_mul_multiplication_eq (b m : ℝ) (hb : 0 < b) (hm : 0 < m) :
    1 - m * b / (1 + b) = (1 - b * (m - 1)) / (1 + b) := by
  field_simp
  ring

/-- The derivative of (p + K)/(J + b·p), the value of m − 1 from the hole balance, with respect to the base current p is (J − b·K)/(J + b·p)². -/
theorem deriv_multiplication_sub_one_wrt_base_current (b J K p : ℝ) (hb : 0 < b) (hJ : 0 < J) (hK : 0 < K) (hp : 0 < p) :
    deriv (fun p ↦ (p + K) / (J + b * p)) p = (J - b * K) / (J + b * p) ^ 2 := by
  have hder : HasDerivAt (fun p ↦ (p + K) / (J + b * p)) _ p :=
    ((hasDerivAt_id' _).add_const K).fun_div (((hasDerivAt_id' _).const_mul b).const_add J) (by positivity)
  rw [hder.deriv]
  ring

/-- With the multiplication factor from the hole balance, the drain current m(J + b·p) equals the sum of the channel current J, the emitter current (1 + b)p and the body-resistor current K. -/
theorem drain_current_eq_channel_add_emitter_add_resistor (b J K p : ℝ) (hb : 0 < b) (hJ : 0 < J) (hK : 0 < K) (hp : 0 < p) :
    (1 + (p + K) / (J + b * p)) * (J + b * p) = J + (1 + b) * p + K := by
  field_simp
  ring

end AvalancheMultiplicationAndTheParasiticBipolar
